import Mathlib

/-!
# Plated tin thickness and the height of a reflowed microbump cap

Tin is plated as a void-free cylinder on the flat circular top of a pillar of the same radius, then melted. Reflow conserves the volume, the melt covers the top face and is pinned at the rim, and it takes an axisymmetric shape set by uniform surface tension, with gravity neglected. This shape is a spherical cap.

In the theorems, b is the pillar radius, y is the cap height from the top face to the apex, and d is a change in that height, such as its tolerance; all are positive. The sphere has radius R = (b² + y²)/(2y). Equating cap and cylinder volumes gives the plated thickness H = y/2 + y³/(6b²). The sensitivity S = (3b² + y²)/(3(b² + y²)) weights small relative changes, to first order: Δy/y = S·ΔH/H + (1 − S)·Δb/b. The theorems take these expressions as given.
-/

open Real

namespace PlatedTinThicknessAndTheHeight

/-- For a sphere of radius R = (b² + y²)/(2y), the squared radius 2Ry − y² of the horizontal section at depth y below the apex equals the squared pillar radius b². -/
theorem sphere_section_radius_eq_pillar_radius (b y : ℝ) (hb : 0 < b) (hy : 0 < y) :
    2 * ((b ^ 2 + y ^ 2) / (2 * y)) * y - y ^ 2 = b ^ 2 := by
  field_simp
  ring

/-- The cap height y minus the plated thickness H equals y(3b² − y²)/(6b²). -/
theorem cap_height_sub_plated_thickness (b y : ℝ) (hb : 0 < b) (hy : 0 < y) :
    y - (y / 2 + y ^ 3 / (6 * b ^ 2)) = y * (3 * b ^ 2 - y ^ 2) / (6 * b ^ 2) := by
  field_simp
  ring

/-- At fixed pillar radius, raising the cap height from y to y + d changes the required thickness by exactly (b² + y²)d/(2b²) + yd²/(2b²) + d³/(6b²). -/
theorem thickness_change_at_upper_height_limit (b y d : ℝ) (hb : 0 < b) (hy : 0 < y) (hd : 0 < d) :
    (y + d) / 2 + (y + d) ^ 3 / (6 * b ^ 2) - (y / 2 + y ^ 3 / (6 * b ^ 2)) = (b ^ 2 + y ^ 2) * d / (2 * b ^ 2) + y * d ^ 2 / (2 * b ^ 2) + d ^ 3 / (6 * b ^ 2) := by
  field_simp
  ring

/-- At fixed pillar radius, replacing the cap height y by y − d changes the expression for the thickness by exactly −(b² + y²)d/(2b²) + yd²/(2b²) − d³/(6b²). -/
theorem thickness_change_at_lower_height_limit (b y d : ℝ) (hb : 0 < b) (hy : 0 < y) (hd : 0 < d) :
    (y - d) / 2 + (y - d) ^ 3 / (6 * b ^ 2) - (y / 2 + y ^ 3 / (6 * b ^ 2)) = (-(b ^ 2 + y ^ 2)) * d / (2 * b ^ 2) + y * d ^ 2 / (2 * b ^ 2) - d ^ 3 / (6 * b ^ 2) := by
  field_simp
  ring

/-- At fixed cap height y, the derivative of the required thickness H with respect to the pillar radius b is −y³/(3b³). -/
theorem deriv_thickness_wrt_pillar_radius (b y : ℝ) (hb : 0 < b) (hy : 0 < y) :
    deriv (fun b ↦ y / 2 + y ^ 3 / (6 * b ^ 2)) b = (-y ^ 3) / (3 * b ^ 3) := by
  have hder : HasDerivAt (fun b ↦ y / 2 + y ^ 3 / (6 * b ^ 2)) _ b :=
    ((hasDerivAt_const _ (y ^ 3)).fun_div (((hasDerivAt_id' _).fun_pow 2).const_mul 6) (by positivity)).const_add (y / 2)
  rw [hder.deriv]
  field_simp
  ring

/-- The sensitivity S of the relative cap height to the relative thickness exceeds 1/3 by 2b²/(3(b² + y²)). -/
theorem thickness_sensitivity_sub_one_third (b y : ℝ) (hb : 0 < b) (hy : 0 < y) :
    (3 * b ^ 2 + y ^ 2) / (3 * (b ^ 2 + y ^ 2)) - 1 / 3 = 2 * b ^ 2 / (3 * (b ^ 2 + y ^ 2)) := by
  field_simp
  ring

/-- The weight 1 − S of a relative change in pillar radius equals 2y²/(3(b² + y²)). -/
theorem one_sub_thickness_sensitivity (b y : ℝ) (hb : 0 < b) (hy : 0 < y) :
    1 - (3 * b ^ 2 + y ^ 2) / (3 * (b ^ 2 + y ^ 2)) = 2 * y ^ 2 / (3 * (b ^ 2 + y ^ 2)) := by
  field_simp
  ring

end PlatedTinThicknessAndTheHeight
